import Mathlib

/-!
# Contact energy and demixing of two random copolymers in the Flory–Huggins model

Two random copolymers of A and B, each with N equal-sized segments, form an incompressible lattice melt. Their B fractions are x1 and x2; p is the volume fraction of copolymer 2. Each segment has zz nonbonded contacts, with independent partners and energies eAA, eAB, eBB. kT is the thermal energy, chiS the A–B Flory–Huggins parameter per segment, uX the contact energy per site at overall B fraction X, and du the mixing energy per site.

Along a coordinate y, the free energy per chain in units of kT is f(p) + ½·ls²·(∂p/∂y)², with ls a constant length, f(p) = p·ln(p)+(1−p)·ln(1−p)+gs·p(1−p) and gs = N·chiS·(x2−x1)². The flux is −Ds·p(1−p)·∂μ/∂y, with Ds a diffusion coefficient and μ this free energy's variational derivative. The resulting growth rate of small composition waves of wavenumber qq, −Ds·p(1−p)·qq²·(f″(p)+ls²·qq²), is taken as given.
-/

open Real

namespace ContactEnergyAndDemixingOfTwo

/-- With chiS = (zz/kT)·(eAB − (eAA + eBB)/2), the contact energy per site of a randomly mixed melt with B fraction X is the linear part (zz/2)·((1 − X)·eAA + X·eBB) plus kT·chiS·X(1 − X). -/
theorem contact_energy_eq_linear_part_plus_chi_term (X eAA eAB eBB zz kT chiS uX : ℝ) (hX : 0 < X) (hzz : 0 < zz) (hkT : 0 < kT)
    (echiS : chiS = zz / kT * (eAB - (eAA + eBB) / 2))
    (euX : uX = zz / 2 * ((1 - X) ^ 2 * eAA + 2 * X * (1 - X) * eAB + X ^ 2 * eBB)) :
    uX = zz / 2 * ((1 - X) * eAA + X * eBB) + kT * chiS * X * (1 - X) := by
  subst euX echiS
  field_simp
  ring

/-- The contact energy per site of the blend, with B fraction (1 − p)·x1 + p·x2, minus the volume-weighted energies of the two pure copolymers equals chiS·(x2 − x1)²·p(1 − p) in units of kT. This is the Flory–Huggins form with the effective parameter chiS·(x2 − x1)². -/
theorem mixing_energy_has_effective_chi_times_composition_difference_squared (x1 x2 p eAA eAB eBB zz kT chiS du : ℝ) (hx1 : 0 < x1) (hx2 : 0 < x2) (hp : 0 < p)
    (hzz : 0 < zz) (hkT : 0 < kT) (echiS : chiS = zz / kT * (eAB - (eAA + eBB) / 2))
    (edu : du = zz / 2 * ((1 - ((1 - p) * x1 + p * x2)) ^ 2 * eAA + 2 * ((1 - p) * x1 + p * x2) * (1 - ((1 - p) * x1 + p * x2)) * eAB + ((1 - p) * x1 + p * x2) ^ 2 * eBB) - (1 - p) * (zz / 2 * ((1 - x1) ^ 2 * eAA + 2 * x1 * (1 - x1) * eAB + x1 ^ 2 * eBB)) - p * (zz / 2 * ((1 - x2) ^ 2 * eAA + 2 * x2 * (1 - x2) * eAB + x2 ^ 2 * eBB))) :
    du / kT = chiS * (x2 - x1) ^ 2 * p * (1 - p) := by
  subst edu echiS
  ring

/-- The A–B fraction of contacts between unlike chains, x1(1 − x2) + x2(1 − x1), exceeds the mean of the A–B fractions between like chains, 2·x1(1 − x1) and 2·x2(1 − x2), by (x2 − x1)². -/
theorem net_ab_contact_gain_eq_composition_difference_squared (x1 x2 : ℝ) (hx1 : 0 < x1) (hx2 : 0 < x2) :
    x1 * (1 - x2) + x2 * (1 - x1) - (2 * x1 * (1 - x1) + 2 * x2 * (1 - x2)) / 2 = (x2 - x1) ^ 2 := by
  ring

/-- At p = 1/2, the expression for the growth rate of a small composition wave, with 1/(p(1 − p)) − 2·gs inserted for f″(p), simplifies to (Ds/4)·qq²·(2·gs − 4 − ls²·qq²). -/
theorem wave_growth_rate_at_equal_volume_fractions (gs qq ls Ds : ℝ) (hgs : 0 < gs) (hqq : 0 < qq) (hls : 0 < ls) (hDs : 0 < Ds) :
    (-Ds) * (1 / 2) * (1 - 1 / 2) * qq ^ 2 * (1 / (1 / 2 * (1 - 1 / 2)) - 2 * gs + ls ^ 2 * qq ^ 2) = Ds / 4 * qq ^ 2 * (2 * gs - 4 - ls ^ 2 * qq ^ 2) := by
  ring

end ContactEnergyAndDemixingOfTwo
